import Mathlib

/-!
# Elovich kinetics of the ozone step in a TiN etch cycle

In each etch cycle an ozone dose of duration t oxidises TiN to a depth d, and HF removes exactly this layer. At constant temperature and pressure, the oxidation is assumed to follow the Elovich law: the rate is Rs·exp(−d/Ls), with d = 0 at t = 0. Rs > 0 is the rate on the fresh surface, and Ls > 0 is the depth over which the rate falls by a factor e. Integration gives d = Ls·log(1 + x), where log is the natural logarithm and x = Rs·t/Ls is the reduced dose. A truncated law with rate Rs·(1 − d/Ls) serves for comparison. The factor m multiplies the dose. A sheltered patch sees the fraction fr of the ozone pressure on an open patch. With Rs proportional to pressure and Ls independent of it, its reduced dose is fr·x.
-/

open Real

namespace ElovichKineticsOfTheOzoneStep

/-- The Elovich depth Ls·log(1 + Rs·t/Ls) is zero at t = 0. -/
theorem elovich_depth_starts_at_zero (Ls Rs : ℝ) (hLs : 0 < Ls) (hRs : 0 < Rs) :
    Ls * log (1 + Rs * 0 / Ls) = 0 := by
  norm_num

/-- For t > 0, the time derivative of the Elovich depth is Ls/(t + Ls/Rs). -/
theorem elovich_rate_as_function_of_time (t Ls Rs : ℝ) (ht : 0 < t) (hLs : 0 < Ls) (hRs : 0 < Rs) :
    deriv (fun t ↦ Ls * log (1 + Rs * t / Ls)) t = Ls / (t + Ls / Rs) := by
  have hder : HasDerivAt (fun t ↦ Ls * log (1 + Rs * t / Ls)) _ t :=
    (((((hasDerivAt_id' _).const_mul Rs).div_const Ls).const_add 1).log (by positivity)).const_mul Ls
  rw [hder.deriv]
  field_simp
  ring

/-- For t > 0, the depth d = Ls·(1 − exp(−Rs·t/Ls)) satisfies the truncated law: its time derivative equals Rs·(1 − d/Ls). -/
theorem exponential_approach_solves_truncated_rate_law (t Ls Rs : ℝ) (ht : 0 < t) (hLs : 0 < Ls) (hRs : 0 < Rs) :
    deriv (fun t ↦ Ls * (1 - exp ((-Rs) * t / Ls))) t = Rs * (1 - Ls * (1 - exp ((-Rs) * t / Ls)) / Ls) := by
  have hder : HasDerivAt (fun t ↦ Ls * (1 - exp ((-Rs) * t / Ls))) _ t :=
    ((((hasDerivAt_id' _).const_mul (-Rs)).div_const Ls).exp.const_sub 1).const_mul Ls
  rw [hder.deriv]
  field_simp
  ring

/-- The depth gained by multiplying the dose by m is log((1 + m·x)/(1 + x)) in units of Ls. For positive x and m, its derivative with respect to the starting reduced dose x is (m − 1)/((1 + x)(1 + m·x)). -/
theorem derivative_of_depth_gain_with_starting_dose (x m : ℝ) (hx : 0 < x) (hm : 0 < m) :
    deriv (fun x ↦ log ((1 + m * x) / (1 + x))) x = (m - 1) / ((1 + x) * (1 + m * x)) := by
  have hder : HasDerivAt (fun x ↦ log ((1 + m * x) / (1 + x))) _ x :=
    ((((hasDerivAt_id' _).const_mul m).const_add 1).fun_div ((hasDerivAt_id' _).const_add 1) (by positivity)).log (by positivity)
  rw [hder.deriv]
  field_simp
  ring

/-- For x > 0, the dose sensitivity of the Elovich depth, its fractional change per fractional change in dose, equals x/((1 + x)·log(1 + x)). -/
theorem dose_sensitivity_of_elovich_depth (x : ℝ) (hx : 0 < x) (hne : log (1 + x) ≠ 0) (hne1 : (1 + x) * log (1 + x) ≠ 0) :
    x * deriv (fun x ↦ log (1 + x)) x / log (1 + x) = x / ((1 + x) * log (1 + x)) := by
  have hder : HasDerivAt (fun x ↦ log (1 + x)) _ x :=
    ((hasDerivAt_id' _).const_add 1).log (by positivity)
  rw [hder.deriv]
  field_simp

/-- For positive x and fr, the depth gained by multiplying the reduced dose fr·x by 1/fr equals log((1 + x)/(1 + fr·x)), the lag per cycle of the sheltered patch behind the open one. Both are in units of Ls. -/
theorem sheltered_patch_lag_equals_depth_gain (x fr : ℝ) (hx : 0 < x) (hfr : 0 < fr) :
    log ((1 + 1 / fr * (fr * x)) / (1 + fr * x)) = log ((1 + x) / (1 + fr * x)) := by
  field_simp

end ElovichKineticsOfTheOzoneStep
